import Mathlib

/-!
# Saturation current of a HEMT with source resistance

An n-channel HEMT has gate capacitance per area C_g, gate width W, gate length L, gate overdrive V_gt > 0 and source resistance R_s. In the gradual-channel approximation, electrons move at speed μE up to the field v_sat/μ and at v_sat above it. The current I saturates when the field at the drain end reaches v_sat/μ.

With β = μC_gW/L and V_L = v_sat L/μ, the symbols are r = C_gWv_sat R_s, x = V_L/V_gt, s = βR_sV_gt, z = (V_gt/V_L)² and q = √(1 + 2s). The saturation current is written in two scaled forms:

I/(C_gWv_sat V_gt) = 1/(x + r + √(1 + 2rx + x²))

I/(βV_gt²) = 1/(1 + s + √(1 + 2s + z))
-/

open Real

namespace SaturationCurrentOfAHemtWith

/-- At x = 0, the saturation current in units of C_gWv_sat V_gt equals 1/(1 + r). -/
theorem velocity_scaled_current_at_zero_inverse_overdrive (r : ℝ) (hr : 0 < r) (hne : 0 + r + √(1 + 2 * r * 0 + 0 ^ 2) ≠ 0) :
    1 / (0 + r + √(1 + 2 * r * 0 + 0 ^ 2)) = 1 / (1 + r) := by
  simp
  ring

/-- The derivative with respect to x of the saturation current in units of C_gWv_sat V_gt, at fixed r, is −1/(1 + r) at x = 0. -/
theorem velocity_scaled_current_slope_at_zero_inverse_overdrive (r : ℝ) (hr : 0 < r) (hne : 0 + r + √(1 + 2 * r * 0 + 0 ^ 2) ≠ 0) :
    deriv (fun x ↦ 1 / (x + r + √(1 + 2 * r * x + x ^ 2))) 0 = (-1) / (1 + r) := by
  have hder : HasDerivAt (fun x ↦ 1 / (x + r + √(1 + 2 * r * x + x ^ 2))) _ 0 :=
    (hasDerivAt_const _ 1).fun_div (((hasDerivAt_id' _).add_const r).fun_add (((((hasDerivAt_id' _).const_mul (2 * r)).const_add 1).fun_add ((hasDerivAt_id' _).fun_pow 2)).sqrt (by positivity))) (by positivity)
  rw [hder.deriv]
  grind

/-- At z = 0, the saturation current in units of βV_gt² equals 2/(1 + q)². -/
theorem square_law_scaled_current_without_velocity_saturation (s q : ℝ) (hs : 0 < s) (hne : 1 + s + √(1 + 2 * s + 0) ≠ 0) (eq : q = √(1 + 2 * s)) :
    1 / (1 + s + √(1 + 2 * s + 0)) = 2 / (1 + q) ^ 2 := by
  subst eq
  grind

/-- The derivative with respect to z of the saturation current in units of βV_gt², at fixed s and z = 0, divided by the value there, is −1/(q(1 + q)²). -/
theorem relative_velocity_saturation_correction_coefficient (s q : ℝ) (hs : 0 < s) (hne : 1 / (1 + s + √(1 + 2 * s + 0)) ≠ 0)
    (hne1 : 1 + s + √(1 + 2 * s + 0) ≠ 0) (eq : q = √(1 + 2 * s)) :
    deriv (fun z ↦ 1 / (1 + s + √(1 + 2 * s + z))) 0 / (1 / (1 + s + √(1 + 2 * s + 0))) = (-1) / (q * (1 + q) ^ 2) := by
  subst eq
  have hder : HasDerivAt (fun z ↦ 1 / (1 + s + √(1 + 2 * s + z))) _ 0 :=
    (hasDerivAt_const _ 1).fun_div ((((hasDerivAt_id' _).const_add (1 + 2 * s)).sqrt (by positivity)).const_add (1 + s)) (by positivity)
  rw [hder.deriv]
  grind

end SaturationCurrentOfAHemtWith
